import Mathlib

/-!
# Face and atom counts of a fullerene and its leapfrog

A fullerene Cₙ is taken as the graph of a convex polyhedron with n vertices (atoms), m edges (bonds), three edges at each vertex, and only pentagons and hexagons as faces. In the theorems, nu is the number of pentagons and kk the number of hexagons of this parent cage; both are treated as positive real numbers. Each edge has two ends and borders two faces, so n = (5·nu + 6·kk)/3 and m = (5·nu + 6·kk)/2. Euler's relation, n − m + nu + kk = 2, is a premise; with the first theorem it gives nu = 12. The leapfrog of the parent is its truncated dual. It has two atoms for each parent edge, hence 2m = 3n atoms.
-/

open Real

namespace FaceAndAtomCountsOfA

/-- For a trivalent cage with nu pentagons and kk hexagons, vertices minus edges plus faces equals nu/6. The number of hexagons cancels. -/
theorem euler_characteristic_eq_pentagon_count_div_six (nu kk : ℝ) (hnu : 0 < nu) (hkk : 0 < kk) :
    (5 * nu + 6 * kk) / 3 - (5 * nu + 6 * kk) / 2 + nu + kk = nu / 6 := by
  ring

/-- For a parent with 12 pentagons and kk > 0 hexagons, three times its atom count, which is the atom count of its leapfrog, equals 60 + 6·kk. -/
theorem leapfrog_atom_count_eq_sixty_add_six_mul_hexagons (kk : ℝ) (hkk : 0 < kk) :
    3 * ((5 * 12 + 6 * kk) / 3) = 60 + 6 * kk := by
  ring

end FaceAndAtomCountsOfA
